import Mathlib

/-!
# Errors of two approximations for back-gate coupling in a dual-gate transistor

A fully depleted transistor film lies between a front and a back insulator, with a gate on each. C_f, C_s and C_b are the capacitances per area of the front insulator, the film and the back insulator. One-dimensional electrostatics, with a fixed front-surface potential at threshold, a fixed uniform film charge and no mobile charge in the balance, gives the threshold slope γ = −dV_T/dV_BG = (C_b/C_f)/(1 + q). Here V_T is the front-gate threshold voltage, V_BG is the back-gate voltage, and q = C_b/C_s > 0. Expanding γ to its leading correction gives (C_b/C_f)(1 − q) for small q and (C_s/C_f)(1 − 1/q) for large q. Divided by γ, these become (1 − q)(1 + q) and (1/q)(1 − 1/q)(1 + q).
-/

open Real

namespace ErrorsOfTwoApproximationsForBack

/-- The small-q approximation (C_b/C_f)(1 − q) falls below the full slope γ by the fraction q² of γ. -/
theorem small_q_slope_relative_shortfall (q : ℝ) (hq : 0 < q) :
    1 - (1 - q) * (1 + q) = q ^ 2 := by
  ring

/-- The large-q approximation (C_s/C_f)(1 − 1/q) falls below the full slope γ by the fraction 1/q² of γ. -/
theorem large_q_slope_relative_shortfall (q : ℝ) (hq : 0 < q) :
    1 - 1 / q * (1 - 1 / q) * (1 + q) = 1 / q ^ 2 := by
  field_simp
  ring

end ErrorsOfTwoApproximationsForBack
